import Mathlib

/-!
# SiC oxidation rate with joint silicon and carbon interstitial emission

SiC oxidizes at a planar interface in steady state at rate R (oxide thickness per time), emitting Si and C interstitials. Their saturations (interfacial concentration over solubility) are aR and bR respectively, both below one. In the model each species multiplies the rate by one minus its saturation: R = P(1−aR)(1−bR). Here P is the rate at zero saturation; P, a and b are positive and independent of R.

With the silicon parameter x = aP and the carbon parameter y = bP, the reduced rate r = R/P obeys r = (1−xr)(1−yr). The variable w is a positive trial value of r. Further, Ss = 1+x+y, the same sum in terms of P is Sp = 1+(a+b)P, and Dd = 1+2(x+y)+(x−y)². The physical solution for r is rr = 2/(Ss+√Dd). Derivatives are taken in x at fixed y, or in y at fixed x.
-/

open Real

namespace SicOxidationRateWithJointSilicon

/-- For a trial reduced rate w, the difference (1 − xw)(1 − yw) − w between the two sides of the rate equation equals the quadratic xyw² − Ss·w + 1. -/
theorem rate_equation_residual_eq_quadratic (x y w Ss : ℝ) (hx : 0 < x) (hy : 0 < y) (hw : 0 < w) (eSs : Ss = 1 + x + y) :
    (1 - x * w) * (1 - y * w) - w = x * y * w ^ 2 - Ss * w + 1 := by
  subst eSs
  ring

/-- The discriminant Ss² − 4xy of the rate quadratic equals Dd = 1 + 2(x + y) + (x − y)². -/
theorem rate_quadratic_discriminant (x y Dd Ss : ℝ) (hx : 0 < x) (hy : 0 < y) (eDd : Dd = 1 + 2 * (x + y) + (x - y) ^ 2)
    (eSs : Ss = 1 + x + y) :
    Ss ^ 2 - 4 * x * y = Dd := by
  subst eSs eDd
  ring

/-- At the reduced rate 1/x, where the silicon saturation is one, the rate quadratic takes the value −1/x. -/
theorem rate_quadratic_at_silicon_saturation (x y : ℝ) (hx : 0 < x) (hy : 0 < y) :
    x * y * (1 / x) ^ 2 - (1 + x + y) * (1 / x) + 1 = (-1) / x := by
  field_simp
  ring

/-- At the reduced rate 1/y, where the carbon saturation is one, the rate quadratic takes the value −1/y. -/
theorem rate_quadratic_at_carbon_saturation (x y : ℝ) (hx : 0 < x) (hy : 0 < y) :
    x * y * (1 / y) ^ 2 - (1 + x + y) * (1 / y) + 1 = (-1) / y := by
  field_simp
  ring

/-- Completing the square in the carbon parameter y writes the discriminant as Dd = (y − x + 1)² + 4x. -/
theorem discriminant_completed_square_in_carbon_parameter (x y Dd : ℝ) (hx : 0 < x) (hy : 0 < y) (eDd : Dd = 1 + 2 * (x + y) + (x - y) ^ 2) :
    Dd = (y - x + 1) ^ 2 + 4 * x := by
  subst eDd
  ring

/-- As a polynomial in the zero-saturation rate P, the discriminant Sp² − 4abP² factors as [1 + (√a + √b)²P][1 + (√a − √b)²P]. -/
theorem discriminant_factorization_in_zero_saturation_rate (a b P Sp : ℝ) (ha : 0 < a) (hb : 0 < b) (hP : 0 < P) (eSp : Sp = 1 + (a + b) * P) :
    Sp ^ 2 - 4 * a * b * P ^ 2 = (1 + (√a + √b) ^ 2 * P) * (1 + (√a - √b) ^ 2 * P) := by
  subst eSp
  grind

/-- For a ≠ b, the squared scaling variable (x − y)²/x = (a − b)²P²/(aP) equals one at P = a/(a − b)². -/
theorem squared_scaling_variable_eq_one_at_crossover (a b : ℝ) (ha : 0 < a) (hb : 0 < b) (hne : a * (a / (a - b) ^ 2) ≠ 0)
    (hne1 : (a - b) ^ 2 ≠ 0) :
    (a - b) ^ 2 * (a / (a - b) ^ 2) ^ 2 / (a * (a / (a - b) ^ 2)) = 1 := by
  grind

/-- The silicon weight −(x/rr)·∂rr/∂x, the negative logarithmic sensitivity of the rate to x at fixed y, equals x(1 − y·rr)/√Dd. -/
theorem silicon_weight_via_carbon_saturation (x y Dd Ss rr : ℝ) (hx : 0 < x) (hy : 0 < y) (hne : Ss + √Dd ≠ 0) (hne1 : rr ≠ 0)
    (hne2 : 1 + x + y + √(1 + 2 * (x + y) + (x - y) ^ 2) ≠ 0) (hne3 : √Dd ≠ 0)
    (eDd : Dd = 1 + 2 * (x + y) + (x - y) ^ 2) (eSs : Ss = 1 + x + y)
    (err : rr = 2 / (Ss + √Dd)) :
    (-x) * deriv (fun x ↦ 2 / (1 + x + y + √(1 + 2 * (x + y) + (x - y) ^ 2))) x / rr = x * (1 - y * rr) / √Dd := by
  subst err eSs eDd
  have hder : HasDerivAt (fun x ↦ 2 / (1 + x + y + √(1 + 2 * (x + y) + (x - y) ^ 2))) _ x :=
    (hasDerivAt_const _ 2).fun_div ((((hasDerivAt_id' _).const_add 1).add_const y).fun_add ((((((hasDerivAt_id' _).add_const y).const_mul 2).const_add 1).fun_add (((hasDerivAt_id' _).sub_const y).fun_pow 2)).sqrt (by positivity))) hne2
  rw [hder.deriv]
  field_simp
  ring

/-- The silicon weight −(x/rr)·∂rr/∂x equals 1/2 + (x − y − 1)/(2√Dd). -/
theorem silicon_weight_as_offset_from_half (x y Dd Ss rr : ℝ) (hx : 0 < x) (hy : 0 < y) (hne : Ss + √Dd ≠ 0) (hne1 : rr ≠ 0)
    (hne2 : 1 + x + y + √(1 + 2 * (x + y) + (x - y) ^ 2) ≠ 0) (hne3 : 2 * √Dd ≠ 0)
    (eDd : Dd = 1 + 2 * (x + y) + (x - y) ^ 2) (eSs : Ss = 1 + x + y)
    (err : rr = 2 / (Ss + √Dd)) :
    (-x) * deriv (fun x ↦ 2 / (1 + x + y + √(1 + 2 * (x + y) + (x - y) ^ 2))) x / rr = 1 / 2 + (x - y - 1) / (2 * √Dd) := by
  subst err eSs eDd
  have hder : HasDerivAt (fun x ↦ 2 / (1 + x + y + √(1 + 2 * (x + y) + (x - y) ^ 2))) _ x :=
    (hasDerivAt_const _ 2).fun_div ((((hasDerivAt_id' _).const_add 1).add_const y).fun_add ((((((hasDerivAt_id' _).add_const y).const_mul 2).const_add 1).fun_add (((hasDerivAt_id' _).sub_const y).fun_pow 2)).sqrt (by positivity))) hne2
  rw [hder.deriv]
  grind

/-- The carbon weight −(y/rr)·∂rr/∂y, the negative logarithmic sensitivity of the rate to y at fixed x, equals y(1 − x·rr)/√Dd. -/
theorem carbon_weight_via_silicon_saturation (x y Dd Ss rr : ℝ) (hx : 0 < x) (hy : 0 < y) (hne : Ss + √Dd ≠ 0) (hne1 : rr ≠ 0)
    (hne2 : 1 + x + y + √(1 + 2 * (x + y) + (x - y) ^ 2) ≠ 0) (hne3 : √Dd ≠ 0)
    (eDd : Dd = 1 + 2 * (x + y) + (x - y) ^ 2) (eSs : Ss = 1 + x + y)
    (err : rr = 2 / (Ss + √Dd)) :
    (-y) * deriv (fun y ↦ 2 / (1 + x + y + √(1 + 2 * (x + y) + (x - y) ^ 2))) y / rr = y * (1 - x * rr) / √Dd := by
  subst err eSs eDd
  have hder : HasDerivAt (fun y ↦ 2 / (1 + x + y + √(1 + 2 * (x + y) + (x - y) ^ 2))) _ y :=
    (hasDerivAt_const _ 2).fun_div (((hasDerivAt_id' _).const_add (1 + x)).fun_add ((((((hasDerivAt_id' _).const_add x).const_mul 2).const_add 1).fun_add (((hasDerivAt_id' _).const_sub x).fun_pow 2)).sqrt (by positivity))) hne2
  rw [hder.deriv]
  field_simp
  ring

/-- The carbon weight −(y/rr)·∂rr/∂y equals 1/2 + (y − x − 1)/(2√Dd). -/
theorem carbon_weight_as_offset_from_half (x y Dd Ss rr : ℝ) (hx : 0 < x) (hy : 0 < y) (hne : Ss + √Dd ≠ 0) (hne1 : rr ≠ 0)
    (hne2 : 1 + x + y + √(1 + 2 * (x + y) + (x - y) ^ 2) ≠ 0) (hne3 : 2 * √Dd ≠ 0)
    (eDd : Dd = 1 + 2 * (x + y) + (x - y) ^ 2) (eSs : Ss = 1 + x + y)
    (err : rr = 2 / (Ss + √Dd)) :
    (-y) * deriv (fun y ↦ 2 / (1 + x + y + √(1 + 2 * (x + y) + (x - y) ^ 2))) y / rr = 1 / 2 + (y - x - 1) / (2 * √Dd) := by
  subst err eSs eDd
  have hder : HasDerivAt (fun y ↦ 2 / (1 + x + y + √(1 + 2 * (x + y) + (x - y) ^ 2))) _ y :=
    (hasDerivAt_const _ 2).fun_div (((hasDerivAt_id' _).const_add (1 + x)).fun_add ((((((hasDerivAt_id' _).const_add x).const_mul 2).const_add 1).fun_add (((hasDerivAt_id' _).const_sub x).fun_pow 2)).sqrt (by positivity))) hne2
  rw [hder.deriv]
  grind

end SicOxidationRateWithJointSilicon
